import Mathlib

/-!
# Hot electrons in a metal film: phonon exchange and heating slope

Electrons in a metal film of volume V receive a steady power P and pass it to phonons held at temperature Tp. The electrons have a Fermi distribution at temperature Te.

In the first theorem, an electron moves between the energies E and E + ħω by absorbing or emitting a phonon of energy ħω. Here z is E measured from the chemical potential and divided by k_B Te, y is ħω/(k_B Te), f1 and f2 are the Fermi occupations at E and E + ħω, and b0 is the occupation of the phonon mode.

The second theorem takes the fifth-power law P = ΣV(Te⁵ − Tp⁵) as its premise, with coupling constant Σ. Here x is P/(ΣV Tp⁵), so that log(1 + x)/5 is ln(Te/Tp).
-/

open Real

namespace HotElectronsInAMetalFilm

/-- For E above the chemical potential, the occupation factor for phonon emission minus that for absorption equals the difference of the Fermi occupations, f1 − f2, times the difference between the Bose occupation at the electron temperature and the actual mode occupation. -/
theorem emission_minus_absorption_eq_fermi_difference_mul_bose_difference (y z b0 f1 f2 : ℝ) (hy : 0 < y) (hz : 0 < z) (hb0 : 0 < b0) (hne : exp y - 1 ≠ 0)
    (ef1 : f1 = 1 / (exp z + 1)) (ef2 : f2 = 1 / (exp (z + y) + 1)) :
    f2 * (1 - f1) * (b0 + 1) - f1 * (1 - f2) * b0 = (f1 - f2) * (1 / (exp y - 1) - b0) := by
  subst ef2 ef1
  simp only [Real.exp_add, Real.exp_sub, Real.exp_neg]
  field_simp
  ring

/-- At a fixed phonon temperature and positive heating power, the logarithmic slope d ln Te/d ln P of the fifth-power law is x/(5(1 + x)). -/
theorem log_slope_of_electron_temperature_vs_power (x : ℝ) (hx : 0 < x) :
    deriv (fun x ↦ log (1 + x) / 5) x * x = x / (5 * (1 + x)) := by
  have hder : HasDerivAt (fun x ↦ log (1 + x) / 5) _ x :=
    (((hasDerivAt_id' _).const_add 1).log (by positivity)).div_const 5
  rw [hder.deriv]
  field_simp

end HotElectronsInAMetalFilm
